import Mathlib

/-!
# Bond strains in a chain with second-neighbour forces

A uniformly stretched chain of equal atoms has pair forces between first and second neighbours. The atoms undergo small additional displacements along the chain, and the energy is kept to second order in them. The symbols e0, e1 and e2 are the additional strains of successive first-neighbour bonds, each being the bond's extra extension divided by the reference spacing a. A second-neighbour bond spanning the bonds with strains e1 and e2 therefore extends by a(e1 + e2). The force constants k1 and k2 are the second derivatives of the pair energy with respect to distance, taken at the first- and second-neighbour distances of the uniformly stretched chain. Cs = k1 + 4·k2 is the combination that sets the stiffness of the Cauchy–Born continuum.
-/

open Real

namespace BondStrainsInAChainWith

/-- The square of the sum of two neighbouring bond strains equals twice the sum of their squares minus the square of their difference. -/
theorem sq_strain_sum_eq_local_sub_sq_difference (e1 e2 : ℝ) :
    (e1 + e2) ^ 2 = 2 * e1 ^ 2 + 2 * e2 ^ 2 - (e2 - e1) ^ 2 := by
  ring

/-- For positive k1 and k2, the extra tension through a cut across the middle bond, divided by a, equals Cs times that bond's strain plus k2 times the second difference of the three strains. -/
theorem cut_tension_eq_local_add_second_difference (k1 k2 e0 e1 e2 Cs : ℝ) (hk1 : 0 < k1) (hk2 : 0 < k2) (eCs : Cs = k1 + 4 * k2) :
    k1 * e1 + k2 * (e0 + e1 + (e1 + e2)) = Cs * e1 + k2 * (e0 - 2 * e1 + e2) := by
  subst eCs
  ring

end BondStrainsInAChainWith
